import Mathlib

/-!
# Dirac particle at a square barrier: algebraic steps toward the transmission

A particle obeying the one-dimensional two-component Dirac equation (ħ = 1, limiting velocity 1) has mass mD, half the band gap. It meets a square barrier of height Vb with energy En > mD, measured from the middle of the gap outside. Its wave numbers are p outside and q inside, with p² = En² − mD² and q² = (En − Vb)² − mD². For q ≠ 0, matching plane waves at the edges introduces the mismatch kap: the lower-to-upper spinor component ratio inside divided by that outside. Then kap = (En + mD)(En − Vb − mD)/(pq) and 1/kap = (En − mD)(En − Vb + mD)/(pq). For real q, its sign is chosen so that kap > 0, and bb = (1 − kap)/(1 + kap) is the single-edge reflection amplitude. Averaging the transmission over the phase q × (barrier width) gives (1 − bb²)/(1 + bb²). These expressions are taken as given.
-/

open Real

namespace DiracParticleAtASquareBarrier

/-- The numerators of kap and 1/kap over the common denominator pq add up to 2(En² − mD² − En·Vb), that is, 2(p² − En·Vb). -/
theorem mismatch_numerators_sum (En Vb mD : ℝ) (hEn : 0 < En) (hVb : 0 < Vb) (hmD : 0 < mD) :
    (En + mD) * (En - Vb - mD) + (En - mD) * (En - Vb + mD) = 2 * (En ^ 2 - mD ^ 2 - En * Vb) := by
  ring

/-- Over the common denominator pq, the numerator of kap minus the numerator of 1/kap equals −2·mD·Vb. -/
theorem mismatch_numerators_difference (En Vb mD : ℝ) (hEn : 0 < En) (hVb : 0 < Vb) (hmD : 0 < mD) :
    (En + mD) * (En - Vb - mD) - (En - mD) * (En - Vb + mD) = (-2) * mD * Vb := by
  ring

/-- With p² = En² − mD² and q² = (En − Vb)² − mD², the squared wave numbers outside and inside the barrier satisfy p²q² + mD²·Vb² = (p² − En·Vb)². -/
theorem outer_and_inner_wave_number_identity (En Vb mD : ℝ) (hEn : 0 < En) (hVb : 0 < Vb) (hmD : 0 < mD) :
    (En ^ 2 - mD ^ 2) * ((En - Vb) ^ 2 - mD ^ 2) + mD ^ 2 * Vb ^ 2 = (En ^ 2 - mD ^ 2 - En * Vb) ^ 2 := by
  ring

/-- For a positive mismatch kap and bb = (1 − kap)/(1 + kap), the expression (1 − bb²)/(1 + bb²) for the phase-averaged transmission equals 2/(kap + 1/kap). -/
theorem averaged_transmission_expression_in_terms_of_mismatch (kap bb : ℝ) (hkap : 0 < kap) (hne : 1 + bb ^ 2 ≠ 0) (ebb : bb = (1 - kap) / (1 + kap)) :
    (1 - bb ^ 2) / (1 + bb ^ 2) = 2 / (kap + 1 / kap) := by
  subst ebb
  field_simp
  ring

end DiracParticleAtASquareBarrier
